import Mathlib

/-!
# Hydrogen radical density and flux in the methyl-depleted zone of a porous dielectric

Hydrogen radicals from a plasma strip diffuse into a planar porous dielectric and remove methyl groups down to a front at depth Y. The coordinate x runs inward from the surface. The radicals have constant diffusivity Ds and recombine with first-order rate constant k, giving the decay length Ls = √(Ds/k). Their density c, per volume of film, is taken as quasi-steady, Ds·c″ = k·c, and vanishes at the front. Their inward flux is −Ds·dc/dx.

With open pore mouths, the surface density is held at cs, and c(x) = cs·sinh((Y − x)/Ls)/sinh(Y/Ls).

A thin skin that neither stores nor consumes radicals passes the flux h·(cs − c(0)), where h is its transfer coefficient and c(0) the density just beneath it. With bb = Ds/(h·Ls), the profile's denominator becomes sinh(Y/Ls) + bb·cosh(Y/Ls). The quantities Y, Ls, Ds, cs and bb are positive.
-/

open Real

namespace HydrogenRadicalDensityAndFluxIn

/-- With open pore mouths, the radical density profile takes the value cs at the surface x = 0. -/
theorem open_pore_profile_equals_mouth_density_at_surface (Y Ls cs : ℝ) (hY : 0 < Y) (hLs : 0 < Ls) (hcs : 0 < cs) :
    cs * sinh ((Y - 0) / Ls) / sinh (Y / Ls) = cs := by
  field_simp
  ring

/-- For the profile with open pore mouths, the inward diffusive flux at the surface x = 0 is Ds·cs·cosh(Y/Ls)/(Ls·sinh(Y/Ls)). -/
theorem radical_flux_at_open_pore_mouths (Y Ls Ds cs : ℝ) (hY : 0 < Y) (hLs : 0 < Ls) (hDs : 0 < Ds) (hcs : 0 < cs) :
    (-Ds) * deriv (fun x ↦ cs * sinh ((Y - x) / Ls) / sinh (Y / Ls)) 0 = Ds * cs * cosh (Y / Ls) / (Ls * sinh (Y / Ls)) := by
  have hder : HasDerivAt (fun x ↦ cs * sinh ((Y - x) / Ls) / sinh (Y / Ls)) _ 0 :=
    ((((hasDerivAt_id' _).const_sub Y).div_const Ls).sinh.const_mul cs).div_const (sinh (Y / Ls))
  rw [hder.deriv]
  ring

/-- For the profile with open pore mouths, the inward diffusive flux at the front x = Y is Ds·cs/(Ls·sinh(Y/Ls)). -/
theorem radical_flux_at_front (Y Ls Ds cs : ℝ) (hY : 0 < Y) (hLs : 0 < Ls) (hDs : 0 < Ds) (hcs : 0 < cs) :
    (-Ds) * deriv (fun x ↦ cs * sinh ((Y - x) / Ls) / sinh (Y / Ls)) Y = Ds * cs / (Ls * sinh (Y / Ls)) := by
  have hder : HasDerivAt (fun x ↦ cs * sinh ((Y - x) / Ls) / sinh (Y / Ls)) _ Y :=
    ((((hasDerivAt_id' _).const_sub Y).div_const Ls).sinh.const_mul cs).div_const (sinh (Y / Ls))
  rw [hder.deriv]
  simp
  ring

/-- For the profile with a skin, the inward diffusive flux at x = 0 equals the flux through the skin: the transfer coefficient Ds/(bb·Ls) times the density drop cs − c(0). -/
theorem diffusive_flux_beneath_skin_equals_flux_through_skin (Y Ls Ds cs bb : ℝ) (hY : 0 < Y) (hLs : 0 < Ls) (hDs : 0 < Ds) (hcs : 0 < cs)
    (hbb : 0 < bb) :
    (-Ds) * deriv (fun x ↦ cs * sinh ((Y - x) / Ls) / (sinh (Y / Ls) + bb * cosh (Y / Ls))) 0 = Ds / (bb * Ls) * (cs - cs * sinh (Y / Ls) / (sinh (Y / Ls) + bb * cosh (Y / Ls))) := by
  have hder : HasDerivAt (fun x ↦ cs * sinh ((Y - x) / Ls) / (sinh (Y / Ls) + bb * cosh (Y / Ls))) _ 0 :=
    ((((hasDerivAt_id' _).const_sub Y).div_const Ls).sinh.const_mul cs).div_const (sinh (Y / Ls) + bb * cosh (Y / Ls))
  rw [hder.deriv]
  field_simp
  ring

end HydrogenRadicalDensityAndFluxIn
